import Mathlib

/-!
# Score functions of the log-lifetime in a Weibull breakdown model

Identical capacitors are stressed under identical, constant conditions until breakdown. A lifetime T exceeds t with probability exp(−(t/η)^b), where η > 0 is the Weibull scale and b > 0 the shape. The theorems concern the log-density of the logarithmic lifetime, −log sc + (y − loc)/sc − exp((y − loc)/sc). Here y is the value of ln T, with T divided by a fixed time unit, loc = ln η is the location parameter, and sc = 1/b is the scale parameter of ln T. Logarithms are natural.
-/

open Real

namespace ScoreFunctionsOfTheLogLifetime

/-- The derivative of the log-density of the logarithmic lifetime with respect to the location loc is (exp z − 1)/sc, where z = (y − loc)/sc. -/
theorem deriv_log_density_location (y loc sc : ℝ) (hsc : 0 < sc) :
    deriv (fun loc ↦ (-log sc) + (y - loc) / sc - exp ((y - loc) / sc)) loc = (exp ((y - loc) / sc) - 1) / sc := by
  have hder : HasDerivAt (fun loc ↦ (-log sc) + (y - loc) / sc - exp ((y - loc) / sc)) _ loc :=
    ((((hasDerivAt_id' _).const_sub y).div_const sc).const_add (-log sc)).fun_sub (((hasDerivAt_id' _).const_sub y).div_const sc).exp
  rw [hder.deriv]
  ring

/-- The derivative of the log-density of the logarithmic lifetime with respect to the scale parameter sc is (z (exp z − 1) − 1)/sc, where z = (y − loc)/sc. -/
theorem deriv_log_density_scale (y loc sc : ℝ) (hsc : 0 < sc) :
    deriv (fun sc ↦ (-log sc) + (y - loc) / sc - exp ((y - loc) / sc)) sc = ((y - loc) / sc * (exp ((y - loc) / sc) - 1) - 1) / sc := by
  have hder : HasDerivAt (fun sc ↦ (-log sc) + (y - loc) / sc - exp ((y - loc) / sc)) _ sc :=
    (((hasDerivAt_id' _).log (by positivity)).fun_neg.fun_add ((hasDerivAt_const _ (y - loc)).fun_div (hasDerivAt_id' _) (by positivity))).fun_sub ((hasDerivAt_const _ (y - loc)).fun_div (hasDerivAt_id' _) (by positivity)).exp
  rw [hder.deriv]
  ring

end ScoreFunctionsOfTheLogLifetime
